import Mathlib

/-!
# Variance of a quadratic overlay fit with targets at the wafer centre and edge

A full second-order polynomial (six coefficients) is fitted by least squares to N overlay readings along one axis on a wafer. The reading errors are independent, with zero mean and common variance s². A fraction q of the readings (0 < q < 1) lies evenly spaced, at five or more angles, on the edge, meaning the outermost circle allowed for targets. The remaining fraction 1 − q lies at the centre. The symbol rho is the distance from the centre divided by the radius of that circle. The fitted surface then has variance s²d/N, where the normalized variance is

d = (q − 2q·rho² + rho⁴)/(q(1 − q)) + 2(rho² + rho⁴)/q.

This expression comes from inverting the information matrix per reading and is taken as given. The theorems evaluate it in special cases.
-/

open Real

namespace VarianceOfAQuadraticOverlayFit

/-- At the wafer centre (rho = 0), the normalized variance d equals 1/(1 − q). -/
theorem normalized_variance_at_centre (q : ℝ) (hq : 0 < q) (hne : q * (1 - q) ≠ 0) (hne1 : 1 - q ≠ 0) :
    (q - 2 * q * 0 ^ 2 + 0 ^ 4) / (q * (1 - q)) + 2 * (0 ^ 2 + 0 ^ 4) / q = 1 / (1 - q) := by
  field_simp
  ring

/-- On the edge (rho = 1), the normalized variance d equals 5/q. -/
theorem normalized_variance_at_edge (q : ℝ) (hq : 0 < q) (hne : q * (1 - q) ≠ 0) :
    (q - 2 * q * 1 ^ 2 + 1 ^ 4) / (q * (1 - q)) + 2 * (1 ^ 2 + 1 ^ 4) / q = 5 / q := by
  grind

/-- With a fraction q = 5/6 of the readings on the edge, the normalized variance d at scaled radius rho > 0 equals 6 − (48/5)·rho²·(1 − rho²). -/
theorem normalized_variance_for_edge_fraction_five_sixths (rho : ℝ) (hrho : 0 < rho) :
    (5 / 6 - 2 * (5 / 6) * rho ^ 2 + rho ^ 4) / (5 / 6 * (1 - 5 / 6)) + 2 * (rho ^ 2 + rho ^ 4) / (5 / 6) = 6 - 48 * rho ^ 2 * (1 - rho ^ 2) / 5 := by
  ring

end VarianceOfAQuadraticOverlayFit
